import Mathlib

/-!
# Flat-band dC/dV signal of a planar metal–oxide–silicon capacitor

A scanning capacitance microscope tip is modelled as a planar electrode on an oxide above uniformly doped, semi-infinite p-type silicon. Acceptors are fully ionised, holes obey equilibrium Boltzmann statistics, permittivities are fixed, and electrons and interface traps are neglected. The flat-band signal is S = |dC/dV| = C_ox·s/(3V_T), with reduced signal s = x/(1+x)³. Here C is the capacitance per area, V the tip voltage, V_T the thermal voltage, and x = C_D/C_ox > 0 the ratio of the silicon's Debye capacitance to the oxide capacitance.

The variables n, t and a are acceptor density, temperature and oxide thickness, in units chosen so that x = a√(n/t). Up to a constant factor, S is then √(n/t)/(t(1 + a√(n/t))³). The doping and temperature exponents of S are taken as given: ∂ln S/∂ln n = (1−2x)/(2(1+x)) and ∂ln S/∂ln t = −3/(2(1+x)).
-/

open Real

namespace FlatBandDcDvSignalOf

/-- At fixed acceptor density n and temperature t, the logarithmic derivative a·∂ln S/∂a of the signal with respect to the oxide thickness a equals −3x/(1+x), where x = a√(n/t). -/
theorem oxide_thickness_exponent_of_signal (n t a : ℝ) (hn : 0 < n) (ht : 0 < t) (ha : 0 < a) :
    a * deriv (fun a ↦ log (√(n / t) / (t * (1 + a * √(n / t)) ^ 3))) a = (-3) * a * √(n / t) / (1 + a * √(n / t)) := by
  have hder : HasDerivAt (fun a ↦ log (√(n / t) / (t * (1 + a * √(n / t)) ^ 3))) _ a :=
    ((hasDerivAt_const _ (√(n / t))).fun_div (((((hasDerivAt_id' _).mul_const (√(n / t))).const_add 1).fun_pow 3).const_mul t) (by positivity)).log (by positivity)
  rw [hder.deriv]
  field_simp
  ring

/-- For every x > 0, one plus the temperature exponent −3/(2(1+x)) equals the negative of the doping exponent (1−2x)/(2(1+x)). -/
theorem one_add_temperature_exponent_eq_neg_doping_exponent (x : ℝ) (hx : 0 < x) :
    1 - 3 / (2 * (1 + x)) = (-(1 - 2 * x)) / (2 * (1 + x)) := by
  field_simp
  ring

/-- Every capacitance ratio x > 0 satisfies the cubic x³ + 3x² + (3 − 1/s)x + 1 = 0, where 1/s = (1+x)³/x is the reciprocal of its reduced signal. -/
theorem capacitance_ratio_satisfies_inversion_cubic (x : ℝ) (hx : 0 < x) :
    x ^ 3 + 3 * x ^ 2 + (3 - (1 + x) ^ 3 / x) * x + 1 = 0 := by
  field_simp
  ring

end FlatBandDcDvSignalOf
